import Mathlib

/-!
# Ion energy and neutral supply in plasma etching of hafnium dioxide

Hafnium dioxide is etched in a BCl₃ plasma by singly charged ions at normal incidence, all with energy En. Above the threshold energy Et, each ion removes A(√En − √Et) hafnium atoms on a fully covered surface, with a constant coefficient A. The ion power flux P, the ion energy arriving per area and time, is fixed, so the ion flux is P/En.

If neutrals run short, only a fraction of the surface is covered. J is the removed hafnium flux that full coverage would give, and the actual flux is J times the covered fraction. K is the flux of arriving neutrals times their sticking probability on the bare surface, divided by the number of neutrals used up per removed hafnium atom. K does not depend on J.
-/

open Real

namespace IonEnergyAndNeutralSupplyIn

/-- At fixed ion power flux and full coverage, the derivative of the removed hafnium flux with respect to the ion energy is A·P·(2√Et − √En)/(2En²). -/
theorem deriv_removed_flux_at_fixed_ion_power (En Et A P : ℝ) (hEn : 0 < En) (hEt : 0 < Et) (hA : 0 < A) (hP : 0 < P) :
    deriv (fun En ↦ P / En * A * (√En - √Et)) En = A * P * (2 * √Et - √En) / (2 * En ^ 2) := by
  have hder : HasDerivAt (fun En ↦ P / En * A * (√En - √Et)) _ En :=
    (((hasDerivAt_const _ P).fun_div (hasDerivAt_id' _) (by positivity)).mul_const A).fun_mul (((hasDerivAt_id' _).sqrt (by positivity)).sub_const (√Et))
  rw [hder.deriv]
  grind

/-- The relative change in yield per relative change in ion energy is √En/(2(√En − √Et)), wherever the yield expression is nonzero. -/
theorem relative_yield_gain_per_relative_energy_gain (En Et A : ℝ) (hEn : 0 < En) (hEt : 0 < Et) (hA : 0 < A) (hne : A * (√En - √Et) ≠ 0)
    (hne1 : 2 * (√En - √Et) ≠ 0) :
    En * deriv (fun En ↦ A * (√En - √Et)) En / (A * (√En - √Et)) = √En / (2 * (√En - √Et)) := by
  have hder : HasDerivAt (fun En ↦ A * (√En - √Et)) _ En :=
    (((hasDerivAt_id' _).sqrt (by positivity)).sub_const (√Et)).const_mul A
  rw [hder.deriv]
  grind

/-- With the covered fraction K/(K + J), the supply of neutrals to the bare surface equals their consumption by etching, both counted per neutral used up for each removed hafnium atom. -/
theorem coverage_balances_neutral_supply_and_consumption (K J : ℝ) (hK : 0 < K) (hJ : 0 < J) :
    K * (1 - K / (K + J)) = J * K / (K + J) := by
  field_simp
  ring

/-- With limited neutral supply, the removed hafnium flux KJ/(K + J) has the derivative K²/(K + J)² with respect to the full-coverage flux J. -/
theorem deriv_removed_flux_wrt_full_coverage_flux (K J : ℝ) (hK : 0 < K) (hJ : 0 < J) :
    deriv (fun J ↦ K * J / (K + J)) J = K ^ 2 / (K + J) ^ 2 := by
  have hder : HasDerivAt (fun J ↦ K * J / (K + J)) _ J :=
    ((hasDerivAt_id' _).const_mul K).fun_div ((hasDerivAt_id' _).const_add K) (by positivity)
  rw [hder.deriv]
  ring

end IonEnergyAndNeutralSupplyIn
